import Mathlib

/-!
# Relativistic momentum and interaction constant of an accelerated electron

An electron of rest mass m₀, charge −e and rest energy E₀ = m₀c² is accelerated from rest through a voltage V > 0 into field-free vacuum, then enters a specimen with electrostatic potential φ (zero in the vacuum). Magnetic fields, spin, radiation and energy loss are neglected. The conserved total energy is W = √(E₀² + P²c²) − eφ = E₀ + eV, where P is the local momentum.

The variables are ep = eV/E₀ and f = eφ/E₀, both taken positive. The Lorentz factor in vacuum is γ = 1 + ep. In units of (m₀c)², the squared vacuum momentum p² is (1 + ep)² − 1 = ep(2 + ep), its nonrelativistic value is 2·ep, and P² is (1 + ep + f)² − 1. The vacuum wave number k = p/ħ is √(ep(2 + ep)) in units of m₀c/ħ.
-/

open Real

namespace RelativisticMomentumAndInteractionConstantOf

/-- The squared vacuum momentum equals its nonrelativistic value 2·ep times the factor 1 + ep/2, in units of (m₀c)². -/
theorem momentum_sq_eq_nonrelativistic_mul_correction (ep : ℝ) (hep : 0 < ep) :
    (1 + ep) ^ 2 - 1 = 2 * ep * (1 + ep / 2) := by
  ring

/-- Replacing m₀ by γm₀ in the nonrelativistic formula p² = 2m₀eV changes p² by exactly twice the true relativistic correction. -/
theorem relativistic_mass_substitution_doubles_correction (ep : ℝ) (hep : 0 < ep) :
    2 * (1 + ep) * ep - 2 * ep = 2 * ((1 + ep) ^ 2 - 1 - 2 * ep) := by
  ring

/-- In units of (m₀c)², the squared local momentum equals the squared vacuum momentum plus the term 2γf, linear in the potential, multiplied by 1 + f/(2γ). -/
theorem local_momentum_sq_eq_vacuum_plus_potential_term (ep f : ℝ) (hep : 0 < ep) (hf : 0 < f) :
    (1 + ep + f) ^ 2 - 1 = ep * (2 + ep) + 2 * (1 + ep) * f * (1 + f / (2 * (1 + ep))) := by
  field_simp
  ring

/-- The quantity p²/(2γm₀), in units of E₀, equals ep(1 + ep/2)/(1 + ep). -/
theorem momentum_sq_div_twice_relativistic_mass (ep : ℝ) (hep : 0 < ep) :
    ((1 + ep) ^ 2 - 1) / (2 * (1 + ep)) = ep * (1 + ep / 2) / (1 + ep) := by
  field_simp
  ring

/-- The derivative of the vacuum wave number k with respect to ep is (k/ep)(1 + ep)/(2 + ep). In terms of voltage, this is the interaction constant dk/dV = (k/V)γ/(γ + 1). -/
theorem deriv_wave_number_wrt_voltage (ep : ℝ) (hep : 0 < ep) :
    deriv (fun ep ↦ √(ep * (2 + ep))) ep = √(ep * (2 + ep)) / ep * (1 + ep) / (2 + ep) := by
  have hder : HasDerivAt (fun ep ↦ √(ep * (2 + ep))) _ ep :=
    ((hasDerivAt_id' _).fun_mul ((hasDerivAt_id' _).const_add 2)).sqrt (by positivity)
  rw [hder.deriv]
  field_simp
  rw [Real.sq_sqrt (by positivity)]
  ring

end RelativisticMomentumAndInteractionConstantOf
